import Mathlib

/-!
# Linear Debye shielding of a charged sphere: surface slope and surface potential

A charge q sits on a non-absorbing sphere of radius a in a plasma of Boltzmann-distributed electrons and singly charged positive ions, with temperatures Tₑ, Tᵢ and far density n. In SI units, with elementary charge e, the shielding length L obeys 1/L² = ne²/(ε₀kTₑ) + ne²/(ε₀kTᵢ). The potential φ is scaled as ψ = eφ/(kTᵢ).

In the theorems, x = r/L is the scaled distance from the centre, z = a/L the scaled radius, and b = qe/(4πε₀kTᵢL) the scaled charge; z and b are taken positive. Gauss's law at the sphere requires dψ/dx = −b/z² at x = z. For |eφ| ≪ kTₑ, kTᵢ, Poisson's equation linearizes to d²(xψ)/dx² = xψ. Its decaying solution, taken as given here, is ψ₁(x) = [b·exp(z)/(1 + z)]·exp(−x)/x.
-/

open Real

namespace LinearDebyeShieldingOfACharged

/-- At the surface of the sphere, x = z, the derivative of the linear shielded potential ψ₁ with respect to x equals −b/z², the slope that Gauss's law requires. -/
theorem linear_potential_satisfies_gauss_condition_at_surface (z b : ℝ) (hz : 0 < z) (hb : 0 < b) :
    deriv (fun x ↦ b * exp z / (1 + z) * exp (-x) / x) z = (-b) / z ^ 2 := by
  have hder : HasDerivAt (fun x ↦ b * exp z / (1 + z) * exp (-x) / x) _ z :=
    ((hasDerivAt_id' _).fun_neg.exp.const_mul (b * exp z / (1 + z))).fun_div (hasDerivAt_id' _) (by positivity)
  rw [hder.deriv]
  simp only [Real.exp_add, Real.exp_sub, Real.exp_neg]
  field_simp
  ring

/-- At the surface of the sphere, x = z, the linear shielded potential ψ₁ equals b/(z(1 + z)). -/
theorem linear_potential_value_at_surface (z b : ℝ) (hz : 0 < z) (hb : 0 < b) :
    b * exp z / (1 + z) * exp (-z) / z = b / (z * (1 + z)) := by
  simp only [Real.exp_add, Real.exp_sub, Real.exp_neg]
  field_simp

end LinearDebyeShieldingOfACharged
